import Mathlib

/-!
# Detuning and Rabi frequency of the Marzlin–Sanders dual of a spin 1 in a rotating field

A spin 1 has Larmor angular frequency Os in a magnetic field of constant strength. The field precesses about the z axis at angular velocity ws, on a cone of half-angle b. If H is the Hamiltonian and U its propagator, the Marzlin–Sanders dual has the Hamiltonian −U†HU. It describes a reversed field of the same strength, precessing at angular velocity −Ls, where Ls = √(Os² − 2·Os·ws·cos b + ws²). The half-angle δ of its cone obeys cos δ = (Os − ws·cos b)/Ls and sin δ = ws·sin b/Ls. In the frame rotating with this field, the dual has detuning Ds = Ls − Os·cos δ and Rabi frequency Rs = Os·sin δ. The theorems take these expressions as premises, with ws, Os and b positive and Ls nonzero.
-/

open Real

namespace DetuningAndRabiFrequencyOfThe

/-- The detuning of the dual, Ds = Ls − Os·(Os − ws·cos b)/Ls, equals ws·(ws − Os·cos b)/Ls. -/
theorem dual_detuning_closed_form (ws Os b Ls Ds : ℝ) (hws : 0 < ws) (hOs : 0 < Os) (hb : 0 < b) (hne : Ls ≠ 0)
    (eLs : Ls = √(Os ^ 2 - 2 * Os * ws * cos b + ws ^ 2))
    (eDs : Ds = Ls - Os * (Os - ws * cos b) / Ls) :
    Ds = ws * (ws - Os * cos b) / Ls := by
  subst eDs eLs
  grind

/-- When the Rabi frequency Rs = Os·ws·sin b/Ls and Os·sin b are nonzero, the ratio of the dual's detuning to its Rabi frequency is Ds/Rs = (ws − Os·cos b)/(Os·sin b). -/
theorem dual_detuning_to_rabi_frequency_ratio (ws Os b Ls Ds Rs : ℝ) (hws : 0 < ws) (hOs : 0 < Os) (hb : 0 < b) (hne : Ls ≠ 0)
    (hne1 : Rs ≠ 0) (hne2 : Os * sin b ≠ 0)
    (eLs : Ls = √(Os ^ 2 - 2 * Os * ws * cos b + ws ^ 2))
    (eDs : Ds = Ls - Os * (Os - ws * cos b) / Ls) (eRs : Rs = Os * ws * sin b / Ls) :
    Ds / Rs = (ws - Os * cos b) / (Os * sin b) := by
  subst eRs eDs eLs
  grind

end DetuningAndRabiFrequencyOfThe
